import Mathlib

/-!
# First-order effect of finite surface capture on the sink strength of cavities

Immobile spherical cavities of radius R and number density N are the only sinks for mobile point defects of diffusivity D, in a steady state with uniform generation. Around each cavity, the others are replaced by a uniform absorbing medium of sink strength k². The surface captures defects with a net inward flux per area of w times the excess concentration there, which defines the length ℓ = D/w; a perfect sink has ℓ = 0. With λ = ℓ/R, the self-consistent balance for the dimensionless product x = kR is x²/(1 + x) + λx² = 4πR³N. The theorems concern the response of k² to a small λ at fixed R and N. In them, x > 0 stands for kR, taken at its perfect-sink value where the coefficient of λ is concerned.
-/

open Real

namespace FirstOrderEffectOfFiniteSurface

/-- The perfect-sink side of the balance, x²/(1 + x), has the derivative x(2 + x)/(1 + x)² with respect to x = kR. -/
theorem deriv_perfect_sink_balance (x : ℝ) (hx : 0 < x) :
    deriv (fun x ↦ x ^ 2 / (1 + x)) x = x * (2 + x) / (1 + x) ^ 2 := by
  have hder : HasDerivAt (fun x ↦ x ^ 2 / (1 + x)) _ x :=
    ((hasDerivAt_id' _).fun_pow 2).fun_div ((hasDerivAt_id' _).const_add 1) (by positivity)
  rw [hder.deriv]
  ring

/-- The first-order coefficient of ℓ/R in the relative change of the sink strength, written as −(2/x)·x² divided by the derivative of x²/(1 + x), equals −2(1 + x)²/(2 + x). The derivative is assumed to be nonzero. -/
theorem sink_strength_first_order_coefficient (x : ℝ) (hx : 0 < x) (hne : deriv (fun x ↦ x ^ 2 / (1 + x)) x ≠ 0) :
    (-(2 / x)) * x ^ 2 / deriv (fun x ↦ x ^ 2 / (1 + x)) x = (-2) * (1 + x) ^ 2 / (2 + x) := by
  have hder : HasDerivAt (fun x ↦ x ^ 2 / (1 + x)) _ x :=
    ((hasDerivAt_id' _).fun_pow 2).fun_div ((hasDerivAt_id' _).const_add 1) (by positivity)
  rw [hder.deriv]
  grind

/-- The magnitude of the first-order coefficient, 2(1 + x)²/(2 + x), differs from 1 by x(3 + 2x)/(2 + x). -/
theorem coefficient_magnitude_sub_one (x : ℝ) (hx : 0 < x) :
    2 * (1 + x) ^ 2 / (2 + x) - 1 = x * (3 + 2 * x) / (2 + x) := by
  field_simp
  ring

end FirstOrderEffectOfFiniteSurface
